# For shifts δ > 1/2, the CT-INT vertex of a Hubbard interaction is K/β times the CT-AUX spin factor

When a CT-INT impurity solver is to be compared with a CT-AUX solver configuration by configuration, the density shift $\delta$ of the first has to be converted into the expansion constant $K$ and the spin coupling $\gamma$ of the second. For one orbital with a density-density interaction and $\delta>1/2$, the conversion is

$$
K=\beta U\left(\delta^2-\tfrac14\right),\qquad e^{\gamma}=\frac{\delta+\frac12}{\delta-\frac12}.
$$

Here $\beta>0$ is the inverse temperature and $U$ the interaction strength. Let $n$ and $m$ be the occupations of the two spin species, written as commuting matrices with $n^2=n$ and $m^2=m$. For an auxiliary spin $s=\pm1$,

$$
-U\left(n-\tfrac12+s\delta\right)\left(m-\tfrac12-s\delta\right)=\frac{K}{\beta}\,e^{\gamma s(n-m)} .
$$

For $U>0$ the coupling also satisfies $\cosh\gamma=1+\beta U/(2K)$, the form in which CT-AUX usually defines it.

## Converting parameters and acceptance ratios

Write the Hamiltonian as $H_0+U\left(nm-\tfrac12(n+m)\right)$, with $H_0$ non-interacting. CT-AUX adds the constant $K/\beta$ to minus the interaction and expands in the result. CT-INT reaches the same operator by shifting the densities and averaging over $s$. The condition $\delta>1/2$ keeps each shifted density of one sign on both occupations, which makes $\gamma$ real.

A code that takes $K$ as input obtains the matching shift from

$$
\delta=\sqrt{\tfrac14+\frac{K}{\beta U}} .
$$

Let $W$ be the trace of a configuration with CT-INT vertices, including their factors $-U$, and let $D$ be the trace of the same configuration with spin factors. Suppose that insertions and removals are proposed with equal probability, that a vertex is inserted at a uniformly drawn time with a uniformly drawn spin, and that removals pick one of the existing vertices uniformly. The Metropolis ratio for going from $k$ to $k+1$ vertices is then

$$
\frac{\beta}{k+1}\,\frac{W'}{W}=\frac{K}{k+1}\,\frac{D'}{D},
$$

where primes denote the new configuration. If the weights are not all positive, the acceptance step uses the modulus of this ratio. Production codes evaluate these traces through determinants of non-interacting Green's functions, so a comparison must first bring the two determinant conventions to the same normalisation. A mismatch that grows as a fixed factor per vertex then points to a misplaced prefactor.

## From idempotent densities to equal weights

**One exponential.** If $p^2=p$, then $p^j=p$ for every $j\ge1$. For real $c$,

$$
e^{cp}=1+\sum_{j\ge1}\frac{c^j}{j!}\,p=1+(e^c-1)p .
$$

**One vertex.** Set $a=s\delta-\tfrac12$ and $b=s\delta+\tfrac12$. Both are nonzero, and $b-a=1$. For $s=1$ the definition of $\gamma$ reads $e^{\gamma s}=b/a$. For $s=-1$,

$$
e^{-\gamma}=\frac{\delta-\frac12}{\delta+\frac12}=\frac{-\delta+\frac12}{-\delta-\frac12}=\frac ba ,
$$

so the same formula holds for both spins. The exponentials of the two species are therefore

$$
e^{\gamma s n}=1+\left(\frac ba-1\right)n=\frac{a+n}{a},\qquad
e^{-\gamma s m}=1+\left(\frac ab-1\right)m=\frac{b-m}{b}.
$$

The shifted densities are $n-\tfrac12+s\delta=n+a=a\,e^{\gamma sn}$ and $m-\tfrac12-s\delta=m-b=-b\,e^{-\gamma sm}$. Since $n$ and $m$ commute, the exponentials combine:

$$
-U(n+a)(m-b)=Uab\,e^{\gamma s(n-m)} .
$$

With $s^2=1$, $Uab=U(\delta^2-\tfrac14)=K/\beta$.

**The hyperbolic cosine.** At $s=1$,

$$
\cosh\gamma=\frac12\left(\frac ba+\frac ab\right)=\frac{(b-a)^2+2ab}{2ab}=1+\frac1{2ab}=1+\frac{\beta U}{2K}.
$$

**The average over spins.** Expanding the CT-INT vertex gives

$$
-U\left[\left(n-\tfrac12\right)\left(m-\tfrac12\right)+s\delta(m-n)-\delta^2\right].
$$

The term linear in $s$ cancels in the average, which leaves

$$
\frac K\beta-U\left(nm-\tfrac12(n+m)\right)=\frac K\beta\cdot\frac12\sum_{s=\pm1}e^{\gamma s(n-m)} .
$$

**A whole configuration.** Let $g_1,\dots,g_k$ be propagators and $s_1,\dots,s_k$ auxiliary spins. Replacing each vertex in the ordered product takes out one factor $K/\beta$, so

$$
W=\left(\frac K\beta\right)^k D,\qquad D=\operatorname{Tr}\left[g_1e^{\gamma s_1(n-m)}\cdots g_ke^{\gamma s_k(n-m)}\right].
$$

For $U>0$ the prefactor is positive, so both formulations give a configuration the same sign or phase.

**The inverse map.** For $\beta,U,K>0$, solving $K=\beta U(\delta^2-\tfrac14)$ gives $\delta^2=\tfrac14+K/(\beta U)$. Its positive root exceeds $1/2$ and is the only solution that does.

## The Lean file

```lean
import Mathlib

open Matrix

namespace CTAuxEqualsCTInt

noncomputable section

variable {ι : Type*} [Fintype ι] [DecidableEq ι]

/-- The CT-AUX expansion constant `K = β U (δ² - 1/4)` belonging to the CT-INT shift `δ`. -/
def auxK (β U δ : ℝ) : ℝ := β * U * (δ ^ 2 - 1 / 4)

/-- The CT-AUX coupling `γ`, with `exp γ = (δ + 1/2) / (δ - 1/2)`, for shifts `δ > 1/2`. -/
def auxGamma (δ : ℝ) : ℝ := Real.log ((δ + 1 / 2) / (δ - 1 / 2))

/-- The CT-INT vertex `-U (n - 1/2 + s δ) (m - 1/2 - s δ)` with auxiliary spin `s`. -/
def intVertex (U δ : ℝ) (n m : Matrix ι ι ℂ) (s : ℝ) : Matrix ι ι ℂ :=
  (-U) • ((n - (1 / 2 : ℝ) • (1 : Matrix ι ι ℂ) + (s * δ) • (1 : Matrix ι ι ℂ)) *
    (m - (1 / 2 : ℝ) • (1 : Matrix ι ι ℂ) - (s * δ) • (1 : Matrix ι ι ℂ)))

/-- The CT-AUX spin factor `exp (γ s (n - m))`: the auxiliary spin `s` couples to the
magnetisation `n - m`. -/
def auxFactor (δ : ℝ) (n m : Matrix ι ι ℂ) (s : ℝ) : Matrix ι ι ℂ :=
  NormedSpace.exp ((auxGamma δ * s) • (n - m))

/-- The weight of a configuration: the trace of the ordered product of propagators, each
followed by the vertex `V s` of its auxiliary spin `s`. -/
def configWeight (V : ℝ → Matrix ι ι ℂ) (c : List (Matrix ι ι ℂ × ℝ)) : ℂ :=
  Matrix.trace (List.map (fun v : Matrix ι ι ℂ × ℝ => v.1 * V v.2) c).prod

/-- The exponential of a multiple of an idempotent `p` is linear in `p`:
`exp (c p) = 1 + (exp c - 1) p`. -/
theorem exp_smul_idempotent (p : Matrix ι ι ℂ) (hp : p * p = p) (c : ℝ) :
    NormedSpace.exp (c • p) = 1 + (Real.exp c - 1) • p := by
  have hpow : ∀ k : ℕ, p ^ (k + 1) = p := by
    intro k
    induction k with
    | zero => simp
    | succ k ih => rw [pow_succ, ih, hp]
  have h0 : HasSum (fun k : ℕ => c ^ k / (k.factorial : ℝ)) (Real.exp c) := by
    rw [Real.exp_eq_exp_ℝ]
    exact NormedSpace.expSeries_div_hasSum_exp c
  have h1 := (h0.smul_const p).add (hasSum_ite_eq (0 : ℕ) (1 - p))
  -- every term of the series beyond the zeroth is a multiple of `p`
  have hterm : (fun k : ℕ => ((k.factorial : ℝ)⁻¹) • (c • p) ^ k) =
      fun k : ℕ => (c ^ k / (k.factorial : ℝ)) • p + if k = 0 then 1 - p else 0 := by
    funext k
    rcases k with _ | k
    · simp
    · rw [if_neg (Nat.add_one_ne_zero k), add_zero, smul_pow, hpow, smul_smul,
        div_eq_inv_mul]
  have h2 : HasSum (fun k : ℕ => ((k.factorial : ℝ)⁻¹) • (c • p) ^ k)
      (1 + (Real.exp c - 1) • p) := by
    rw [hterm]
    convert h1 using 1
    module
  rw [NormedSpace.exp_eq_tsum (𝕂 := ℝ)]
  exact h2.tsum_eq

/-- For `δ > 1/2` and an auxiliary spin `s = ±1`,
`exp (γ s) = (s δ + 1/2) / (s δ - 1/2)`. -/
theorem exp_gamma_spin {δ s : ℝ} (hδ : 1 / 2 < δ) (hs : s = 1 ∨ s = -1) :
    Real.exp (auxGamma δ * s) = (s * δ + 1 / 2) / (s * δ - 1 / 2) := by
  have hpos : 0 < (δ + 1 / 2) / (δ - 1 / 2) := div_pos (by linarith) (by linarith)
  unfold auxGamma
  rcases hs with rfl | rfl
  · rw [mul_one, Real.exp_log hpos, one_mul]
  · rw [mul_neg_one, Real.exp_neg, Real.exp_log hpos, inv_div,
      div_eq_div_iff (by linarith : 0 < δ + 1 / 2).ne'
        (by linarith : -1 * δ - 1 / 2 < 0).ne]
    ring

/-- For `β, U > 0` and `δ > 1/2`, the coupling obeys the CT-AUX relation
`cosh γ = 1 + β U / (2 K)`. -/
theorem cosh_gamma {β U δ : ℝ} (hβ : 0 < β) (hU : 0 < U) (hδ : 1 / 2 < δ) :
    Real.cosh (auxGamma δ) = 1 + β * U / (2 * auxK β U δ) := by
  have h := exp_gamma_spin hδ (Or.inl rfl)
  rw [mul_one, one_mul] at h
  rw [Real.cosh_eq, Real.exp_neg, h, inv_div]
  unfold auxK
  obtain ⟨a, ha, rfl⟩ : ∃ a : ℝ, 0 < a ∧ δ = a + 1 / 2 :=
    ⟨δ - 1 / 2, by linarith, by ring⟩
  rw [show a + 1 / 2 + 1 / 2 = a + 1 by ring, show a + 1 / 2 - 1 / 2 = a by ring,
    show (a + 1 / 2) ^ 2 - 1 / 4 = a * (a + 1) by ring]
  have ha1 : a + 1 ≠ 0 := by positivity
  field_simp
  ring

/-- **CT-AUX equals CT-INT, vertex by vertex.** For commuting idempotent occupations `n`, `m`,
`β > 0`, `δ > 1/2` and `s = ±1`,
`-U (n - 1/2 + s δ) (m - 1/2 - s δ) = (K/β) exp (γ s (n - m))`. -/
theorem intVertex_eq_auxFactor {β U δ s : ℝ} {n m : Matrix ι ι ℂ} (hβ : 0 < β)
    (hδ : 1 / 2 < δ) (hn : n * n = n) (hm : m * m = m) (hnm : n * m = m * n)
    (hs : s = 1 ∨ s = -1) :
    intVertex U δ n m s = (auxK β U δ / β) • auxFactor δ n m s := by
  have ha : s * δ - 1 / 2 ≠ 0 := by
    rcases hs with rfl | rfl
    · exact (by linarith : 0 < 1 * δ - 1 / 2).ne'
    · exact (by linarith : -1 * δ - 1 / 2 < 0).ne
  have hb : s * δ + 1 / 2 ≠ 0 := by
    rcases hs with rfl | rfl
    · exact (by linarith : 0 < 1 * δ + 1 / 2).ne'
    · exact (by linarith : -1 * δ + 1 / 2 < 0).ne
  have hs2 : s ^ 2 = 1 := by rcases hs with rfl | rfl <;> norm_num
  have hK : auxK β U δ / β = U * (δ ^ 2 - 1 / 4) := by
    unfold auxK
    field_simp
  -- the exponential factorises into one factor per spin species
  have hc : Commute ((auxGamma δ * s) • n) ((-(auxGamma δ * s)) • m) :=
    ((show Commute n m from hnm).smul_left _).smul_right _
  have hsplit : (auxGamma δ * s) • (n - m) =
      (auxGamma δ * s) • n + (-(auxGamma δ * s)) • m := by module
  unfold auxFactor intVertex
  rw [hsplit, Matrix.exp_add_of_commute _ _ hc, exp_smul_idempotent n hn,
    exp_smul_idempotent m hm, Real.exp_neg, exp_gamma_spin hδ hs, inv_div, hK]
  -- each factor is proportional to one shifted density
  have e1 : (s * δ - 1 / 2) * ((s * δ + 1 / 2) / (s * δ - 1 / 2) - 1) = 1 := by
    rw [mul_sub, mul_div_cancel₀ _ ha]
    ring
  have e2 : -(s * δ + 1 / 2) * ((s * δ - 1 / 2) / (s * δ + 1 / 2) - 1) = 1 := by
    rw [neg_mul, mul_sub, mul_div_cancel₀ _ hb]
    ring
  have h1 : n - (1 / 2 : ℝ) • (1 : Matrix ι ι ℂ) + (s * δ) • (1 : Matrix ι ι ℂ) =
      (s * δ - 1 / 2) • (1 + ((s * δ + 1 / 2) / (s * δ - 1 / 2) - 1) • n) := by
    rw [smul_add, smul_smul, e1]
    module
  have h2 : m - (1 / 2 : ℝ) • (1 : Matrix ι ι ℂ) - (s * δ) • (1 : Matrix ι ι ℂ) =
      (-(s * δ + 1 / 2)) • (1 + ((s * δ - 1 / 2) / (s * δ + 1 / 2) - 1) • m) := by
    rw [smul_add, smul_smul, e2]
    module
  rw [h1, h2, smul_mul_smul_comm, smul_smul]
  congr 1
  linear_combination U * δ ^ 2 * hs2

/-- The auxiliary-field decomposition: for commuting idempotent `n`, `m`, `β > 0` and `δ > 1/2`,
`K/β - U (n m - (n + m)/2)` is `K/β` times the average of the spin factors of `s = 1` and
`s = -1`. -/
theorem auxiliary_field_decomposition {β U δ : ℝ} {n m : Matrix ι ι ℂ} (hβ : 0 < β)
    (hδ : 1 / 2 < δ) (hn : n * n = n) (hm : m * m = m) (hnm : n * m = m * n) :
    (auxK β U δ / β) • (1 : Matrix ι ι ℂ) - U • (n * m - (1 / 2 : ℝ) • (n + m)) =
      (auxK β U δ / β) • ((1 / 2 : ℝ) • (auxFactor δ n m 1 + auxFactor δ n m (-1))) := by
  have hK : auxK β U δ / β = U * (δ ^ 2 - 1 / 4) := by
    unfold auxK
    field_simp
  -- the terms linear in the shift cancel between the two spin values
  have hsum : (1 / 2 : ℝ) • (intVertex U δ n m 1 + intVertex U δ n m (-1)) =
      (auxK β U δ / β) • (1 : Matrix ι ι ℂ) - U • (n * m - (1 / 2 : ℝ) • (n + m)) := by
    rw [hK]
    unfold intVertex
    simp only [sub_mul, add_mul, mul_sub, smul_mul_assoc, mul_smul_comm, one_mul, mul_one]
    module
  rw [← hsum, intVertex_eq_auxFactor hβ hδ hn hm hnm (Or.inl rfl),
    intVertex_eq_auxFactor hβ hδ hn hm hnm (Or.inr rfl)]
  module

/-- **Equal Monte Carlo weights.** For commuting idempotent `n`, `m`, `β > 0`, `δ > 1/2` and
auxiliary spins `±1`, the CT-INT weight of a configuration with `k` vertices is `(K/β)^k` times
the trace with CT-AUX spin factors, whatever the propagators. -/
theorem configWeight_eq {β U δ : ℝ} {n m : Matrix ι ι ℂ} (hβ : 0 < β)
    (hδ : 1 / 2 < δ) (hn : n * n = n) (hm : m * m = m) (hnm : n * m = m * n)
    (c : List (Matrix ι ι ℂ × ℝ)) (hc : ∀ v ∈ c, v.2 = 1 ∨ v.2 = -1) :
    configWeight (intVertex U δ n m) c =
      ((auxK β U δ / β) ^ c.length) • configWeight (auxFactor δ n m) c := by
  unfold configWeight
  rw [← Matrix.trace_smul]
  congr 1
  induction c with
  | nil => simp
  | cons v c ih =>
    simp only [List.map_cons, List.prod_cons, List.length_cons]
    rw [ih fun w hw => hc w (List.mem_cons_of_mem _ hw),
      intVertex_eq_auxFactor hβ hδ hn hm hnm (hc v List.mem_cons_self)]
    simp only [smul_mul_assoc, mul_smul_comm, smul_smul]
    congr 1

/-- Conversely, for `β, U > 0` every CT-AUX constant `K > 0` belongs to exactly one CT-INT
shift `δ > 1/2`. -/
theorem existsUnique_shift {β U K : ℝ} (hβ : 0 < β) (hU : 0 < U) (hK : 0 < K) :
    ∃! δ : ℝ, 1 / 2 < δ ∧ auxK β U δ = K := by
  obtain ⟨q, hq, rfl⟩ : ∃ q : ℝ, 0 < q ∧ K = β * U * q :=
    ⟨K / (β * U), by positivity, by field_simp⟩
  refine ⟨√(q + 1 / 4), ⟨Real.lt_sqrt_of_sq_lt (by linarith), ?_⟩, ?_⟩
  · unfold auxK
    rw [Real.sq_sqrt (by positivity)]
    ring
  · rintro y ⟨hy, h⟩
    have h' : y ^ 2 - 1 / 4 = q := mul_left_cancel₀ (mul_pos hβ hU).ne' h
    rw [← h', show y ^ 2 - 1 / 4 + 1 / 4 = y ^ 2 by ring, Real.sqrt_sq (by linarith)]

/-- On the four states (empty, up, down, double) of one orbital, the diagonal occupation matrices
of the two spins are idempotent, commute and differ. -/
theorem occupations_witness :
    let n : Matrix (Fin 4) (Fin 4) ℂ := Matrix.diagonal ![0, 1, 0, 1]
    let m : Matrix (Fin 4) (Fin 4) ℂ := Matrix.diagonal ![0, 0, 1, 1]
    n * n = n ∧ m * m = m ∧ n * m = m * n ∧ n ≠ m := by
  intro n m
  refine ⟨?_, ?_, ?_, ?_⟩
  · simp only [n, Matrix.diagonal_mul_diagonal]
    congr 1
    funext i
    fin_cases i <;> simp
  · simp only [m, Matrix.diagonal_mul_diagonal]
    congr 1
    funext i
    fin_cases i <;> simp
  · simp only [n, m, Matrix.diagonal_mul_diagonal]
    congr 1
    funext i
    exact mul_comm _ _
  · intro h
    have h11 := congrFun (congrFun h 1) 1
    simp [n, m] at h11

end

end CTAuxEqualsCTInt
```

```lean
#print axioms CTAuxEqualsCTInt.intVertex_eq_auxFactor
#print axioms CTAuxEqualsCTInt.auxiliary_field_decomposition
#print axioms CTAuxEqualsCTInt.configWeight_eq
#print axioms CTAuxEqualsCTInt.existsUnique_shift
```

```
'CTAuxEqualsCTInt.intVertex_eq_auxFactor' depends on axioms: [propext, Classical.choice, Quot.sound]
'CTAuxEqualsCTInt.auxiliary_field_decomposition' depends on axioms: [propext, Classical.choice, Quot.sound]
'CTAuxEqualsCTInt.configWeight_eq' depends on axioms: [propext, Classical.choice, Quot.sound]
'CTAuxEqualsCTInt.existsUnique_shift' depends on axioms: [propext, Classical.choice, Quot.sound]
```

## Which configurations and parameters are covered

The matrices have complex entries and rows and columns labelled by a finite type `ι`. They may represent the impurity alone or the impurity with a finite bath. Idempotence and commutation are the hypotheses `hn`, `hm` and `hnm`; Hermiticity is not needed. `occupations_witness` supplies the physical example on the states empty, up, down and double, where the two diagonal occupation matrices satisfy all three conditions and differ.

`intVertex` is the product of shifted densities with its factor $-U$, and `auxFactor` is the matrix exponential without the factor $K/\beta$. The spin `s` is a real number restricted to $\pm1$ by a hypothesis. `auxGamma` is defined as a logarithm, and `cosh_gamma` derives the usual CT-AUX relation from it.

The central theorem, `intVertex_eq_auxFactor`, holds for every real $U$. For $U<0$ the constant $K$ is negative, so the prefactor alternates in sign with the order. `cosh_gamma` and `existsUnique_shift` assume $U>0$.

In `configWeight`, a configuration is a list of pairs, each a propagator followed by a spin. For at least one vertex, cyclicity of the trace lets the first propagator absorb the stretch of imaginary time that wraps around $\beta$. An empty list gives the trace of the identity, not the non-interacting partition function, and the theorem then says that this number equals itself. `configWeight_eq` allows arbitrary matrices as propagators, so it does not depend on $H_0$, but it uses the same pair $n,m$ at every vertex. It therefore describes one interacting orbital; a cluster would need a site label on each vertex.

The equality concerns vertices and the traces of individual configurations. The integrals over imaginary time, the sum over orders, the determinant formulas, the Metropolis ratio above and floating-point error all lie beyond it. Nor does it say that two programs have the same speed or autocorrelation time, since these also depend on updates and implementation.

## How the Lean proof is built

`exp_smul_idempotent` starts from the scalar exponential series multiplied by $p$. This has $p$ where the matrix series has the identity at order zero, so the proof adds the correction $1-p$ there. An induction supplies $p^{j+1}=p$ for the remaining terms.

`exp_gamma_spin` treats the two spins separately and returns the common quotient $b/a$. In `cosh_gamma`, the substitution $\delta=a+\tfrac12$ with $a>0$ reduces the claim to an identity between fractions, which `field_simp` and `ring` settle.

In `intVertex_eq_auxFactor`, `Matrix.exp_add_of_commute` splits the exponential between the species. The equations `h1` and `h2` write each shifted density as a scalar times its exponential, with the scalars $a$ and $-b$ of the derivation. What remains is an equation between prefactors, and `linear_combination` closes it with $s^2=1$.

`auxiliary_field_decomposition` expands the two CT-INT vertices, cancels the terms linear in the shift, and then applies the vertex identity to each spin. `configWeight_eq` first moves the scalar inside the trace and proves the equality for the matrix products themselves. Its induction takes one propagator and one vertex from the front of the list at a time, gaining one factor $K/\beta$ at each step. `existsUnique_shift` inserts the square root for existence and recovers it from any other admissible shift for uniqueness.
